import Mathlib

/-!
# Thermal desorption in ion-assisted metal etching

A metal surface is etched by ions and halogen atoms. Each removed metal atom takes x halogen atoms with it and leaves only from a fully halogenated site, by ion impact or by first-order thermal desorption. The coverage is the fraction of sites that are fully halogenated, and halogen sticks in proportion to the bare fraction.

All fluxes are per unit area. At full coverage, a is the flux of metal atoms removed by ions and d the flux removed by thermal desorption. The halogen flux that would stick on a bare surface, divided by x, is b. In the steady state the coverage is b/(a + b + d) and the etch flux of metal atoms is 1/(1/(a + d) + 1/b).

A sidewall receives no ions and has the same d as the floor. Its halogen supply is w, defined like b, and its etch flux is d·w/(d + w).
-/

open Real

namespace ThermalDesorptionInIonAssistedMetal

/-- Thermal desorption raises the etch flux by the actual thermal flux, d·b/(a + b + d), times the coverage without thermal desorption, b/(a + b). -/
theorem etch_flux_gain_eq_thermal_flux_mul_ion_only_coverage (a b d : ℝ) (ha : 0 < a) (hb : 0 < b) (hd : 0 < d) :
    1 / (1 / (a + d) + 1 / b) - 1 / (1 / a + 1 / b) = d * (b / (a + b)) * (b / (a + b + d)) := by
  field_simp
  ring

/-- The derivative of the etch flux with respect to d, at d = 0, is the square of the coverage without thermal desorption. -/
theorem deriv_etch_flux_at_zero_desorption_eq_ion_only_coverage_sq (a b : ℝ) (ha : 0 < a) (hb : 0 < b) (hne : 1 / (a + 0) + 1 / b ≠ 0) (hne1 : a + 0 ≠ 0) :
    deriv (fun d ↦ 1 / (1 / (a + d) + 1 / b)) 0 = (b / (a + b)) ^ 2 := by
  have hder : HasDerivAt (fun d ↦ 1 / (1 / (a + d) + 1 / b)) _ 0 :=
    (hasDerivAt_const _ 1).fun_div (((hasDerivAt_const _ 1).fun_div ((hasDerivAt_id' _).const_add a) (by positivity)).add_const (1 / b)) (by positivity)
  rw [hder.deriv]
  field_simp
  ring

/-- Thermal desorption lowers the ion-driven removal flux by the actual thermal flux times the bare fraction of the surface without thermal desorption. -/
theorem ion_driven_flux_drop_eq_thermal_flux_mul_ion_only_bare_fraction (a b d : ℝ) (ha : 0 < a) (hb : 0 < b) (hd : 0 < d) :
    a * (b / (a + b) - b / (a + b + d)) = d * (b / (a + b + d)) * (1 - b / (a + b)) := by
  field_simp
  ring

end ThermalDesorptionInIonAssistedMetal
